import Mathlib

/-!
# Energy barrier and misfit strain of a coherent pyramidal island

A square pyramid of base edge s sits on a coherent wetting layer of the same material. Its excess energy, relative to the same amount of material in the flat layer, is Gs·ts·s² − Ks·Cs·ts²·s³/6, with its maximum at the critical base edge s = 4·Gs/(Ks·Cs·ts). Premises are small slope, no edge energies, and the same isotropic elastic moduli in film and substrate.

ts = tan θ is the facet slope. Gs = γₑ/sin θ − γₛ/tan θ is the surface parameter, with γₑ and γₛ the energies per area of the facets and of the base they replace. Cs = σ²(1 − nus)/(2π·mus) is the elastic parameter, with σ the biaxial film stress, mus the shear modulus and nus Poisson's ratio. Ks = 4(√2 − 1)(1 + ln(1 + √2)) ≈ 3.117 is a shape constant, and ep is the misfit strain, taken positive.
-/

open Real

namespace EnergyBarrierAndMisfitStrainOf

/-- At the base edge 4·Gs/(Ks·Cs·ts), the excess energy of the pyramid equals 16·Gs³/(3·Ks²·Cs²·ts). -/
theorem island_energy_at_critical_base_edge (Gs Cs ts Ks : ℝ) (hGs : 0 < Gs) (hCs : 0 < Cs) (hts : 0 < ts) (hKs : 0 < Ks) :
    Gs * ts * (4 * Gs / (Ks * Cs * ts)) ^ 2 - Ks * Cs * ts ^ 2 * (4 * Gs / (Ks * Cs * ts)) ^ 3 / 6 = 16 * Gs ^ 3 / (3 * Ks ^ 2 * Cs ^ 2 * ts) := by
  field_simp
  ring

/-- For the biaxial stress σ = 2·mus·(1 + nus)·ep/(1 − nus), the elastic parameter σ²(1 − nus)/(2π·mus) equals 2·mus·(1 + nus)²·ep²/(π(1 − nus)). -/
theorem elastic_parameter_from_misfit_strain (mus nus ep : ℝ) (hmus : 0 < mus) (hnus : 0 < nus) (hep : 0 < ep) (hne : 1 - nus ≠ 0)
    (hne1 : π * (1 - nus) ≠ 0) :
    (2 * mus * (1 + nus) * ep / (1 - nus)) ^ 2 * (1 - nus) / (2 * π * mus) = 2 * mus * (1 + nus) ^ 2 * ep ^ 2 / (π * (1 - nus)) := by
  field_simp

end EnergyBarrierAndMisfitStrainOf
